import Mathlib

/-!
# Heat flows and coefficients of performance in a thermoelectric cooler cascade

Thermoelectric stages in series cool a cold plate in the steady state. All heat rejected by one stage enters the next. Material properties are constant in each leg, heat flows only along the legs, and contacts have no resistance.

p1, p2 and p3 are the stages' coefficients of performance (heat taken up per electrical power), coldest stage first.

Within one stage, tc is the cold-side temperature, dT the hot-side minus the cold-side temperature, and cur the current. A leg has length leg, cross-section area, thermal conductivity kap and electrical resistivity rho; x is the distance from its cold end.

For the whole stage, sb is the Seebeck coefficient summed over the couples, rb the total electrical resistance, kb the total thermal conductance, qc the heat flow taken up on the cold side, wk the electrical power, zz = sb²/(rb·kb) the figure of merit and jj = cur·rb/sb the reduced current.
-/

open Real

namespace HeatFlowsAndCoefficientsOfPerformance

/-- For three stages, one plus the total electrical power per unit of heat taken up by the coldest stage equals the product of the factors 1 + 1/p1, 1 + 1/p2 and 1 + 1/p3. -/
theorem three_stage_power_sum_eq_product (p1 p2 p3 : ℝ) (hp1 : 0 < p1) (hp2 : 0 < p2) (hp3 : 0 < p3) :
    1 + 1 / p1 + (1 + 1 / p1) / p2 + (1 + 1 / p1) * (1 + 1 / p2) / p3 = (1 + 1 / p1) * (1 + 1 / p2) * (1 + 1 / p3) := by
  ring

/-- For the stated temperature profile, the heat flow from the leg into the cold junction is the conduction term kap·area·dT/leg plus half of the leg's Joule heat. -/
theorem cold_end_heat_flow_of_temperature_profile (leg kap area rho cur tc dT : ℝ) (hleg : 0 < leg) (hkap : 0 < kap) (harea : 0 < area)
    (hrho : 0 < rho) (hcur : 0 < cur) (htc : 0 < tc) (hdT : 0 < dT) :
    kap * area * deriv (fun x ↦ tc + dT * x / leg + cur ^ 2 * rho * x * (leg - x) / (2 * kap * area ^ 2)) 0 = kap * area * dT / leg + cur ^ 2 * rho * leg / (2 * area) := by
  have hder : HasDerivAt (fun x ↦ tc + dT * x / leg + cur ^ 2 * rho * x * (leg - x) / (2 * kap * area ^ 2)) _ 0 :=
    ((((hasDerivAt_id' _).const_mul dT).div_const leg).const_add tc).fun_add ((((hasDerivAt_id' _).const_mul (cur ^ 2 * rho)).fun_mul ((hasDerivAt_id' _).const_sub leg)).div_const (2 * kap * area ^ 2))
  rw [hder.deriv]
  field_simp
  ring

/-- For the same profile, the heat flow at the hot end, counted towards the cold end, is the conduction term kap·area·dT/leg minus half of the leg's Joule heat. -/
theorem hot_end_heat_flow_of_temperature_profile (leg kap area rho cur tc dT : ℝ) (hleg : 0 < leg) (hkap : 0 < kap) (harea : 0 < area)
    (hrho : 0 < rho) (hcur : 0 < cur) (htc : 0 < tc) (hdT : 0 < dT) :
    kap * area * deriv (fun x ↦ tc + dT * x / leg + cur ^ 2 * rho * x * (leg - x) / (2 * kap * area ^ 2)) leg = kap * area * dT / leg - cur ^ 2 * rho * leg / (2 * area) := by
  have hder : HasDerivAt (fun x ↦ tc + dT * x / leg + cur ^ 2 * rho * x * (leg - x) / (2 * kap * area ^ 2)) _ leg :=
    ((((hasDerivAt_id' _).const_mul dT).div_const leg).const_add tc).fun_add ((((hasDerivAt_id' _).const_mul (cur ^ 2 * rho)).fun_mul ((hasDerivAt_id' _).const_sub leg)).div_const (2 * kap * area ^ 2))
  rw [hder.deriv]
  field_simp
  ring

/-- With the stated expressions for qc and wk, the stage's coefficient of performance plus one half is a function of the reduced current jj, the mean temperature tc + dT/2, the temperature difference dT and the figure of merit zz alone. -/
theorem stage_cop_in_terms_of_reduced_current (cur tc dT sb rb kb jj qc wk zz : ℝ) (hcur : 0 < cur) (htc : 0 < tc) (hdT : 0 < dT)
    (hsb : 0 < sb) (hrb : 0 < rb) (hkb : 0 < kb) (ejj : jj = cur * rb / sb)
    (eqc : qc = sb * tc * cur - cur ^ 2 * rb / 2 - kb * dT)
    (ewk : wk = sb * dT * cur + cur ^ 2 * rb) (ezz : zz = sb ^ 2 / (rb * kb)) :
    qc / wk + 1 / 2 = ((tc + dT / 2) * jj - dT / zz) / (jj * (jj + dT)) := by
  subst ezz ewk eqc ejj
  field_simp
  ring

end HeatFlowsAndCoefficientsOfPerformance
